import Mathlib

/-!
# Lindemann melting temperature in the Debye model

Nn identical atoms of mass M form a harmonic crystal with nearest-neighbour distance dn at temperature T. In the Debye model each mode has angular frequency w equal to the sound speed cs times its wave number, up to the Debye wave number q. The Debye frequency is wD = cs·q and the Debye temperature Th = hb·wD/kb, where hb is the reduced Planck constant and kb the Boltzmann constant. A mode's mean square amplitude is hb/(2·M·w)·coth y, with y = hb·w/(2·kb·T). In three dimensions an atom's mean square displacement is classically 9·hb²·T/(M·kb·Th²); its zero-point value is u₀² = 9·hb²/(4·M·kb·Th). Lindemann's criterion postulates melting when the mean square displacement reaches L²·dn², L being the Lindemann ratio. There are three branches in three dimensions, and two for a plane lattice in a periodic square of side ell. All variables are positive.
-/

open Real

namespace LindemannMeltingTemperatureInTheDebye

/-- In three dimensions, the number of modes below frequency w, 3·Nn·(w/wD)³, has the derivative 9·Nn·w²/wD³ with respect to w. This is the density of modes. -/
theorem debye_mode_density_3d (w wD Nn : ℝ) (hw : 0 < w) (hwD : 0 < wD) (hNn : 0 < Nn) :
    deriv (fun w ↦ 3 * Nn * (w / wD) ^ 3) w = 9 * Nn * w ^ 2 / wD ^ 3 := by
  have hder : HasDerivAt (fun w ↦ 3 * Nn * (w / wD) ^ 3) _ w :=
    (((hasDerivAt_id' _).div_const wD).fun_pow 3).const_mul (3 * Nn)
  rw [hder.deriv]
  ring

/-- The derivative of y·cosh y − sinh y with respect to y is y·sinh y. -/
theorem deriv_mul_cosh_sub_sinh (y : ℝ) (hy : 0 < y) :
    deriv (fun y ↦ y * cosh y - sinh y) y = y * sinh y := by
  have hder : HasDerivAt (fun y ↦ y * cosh y - sinh y) _ y :=
    ((hasDerivAt_id' _).fun_mul (hasDerivAt_id' _).cosh).fun_sub (hasDerivAt_id' _).sinh
  rw [hder.deriv]
  ring

/-- For y > 0, dividing y·cosh y − sinh y by y·sinh y gives coth y − 1/y. -/
theorem coth_sub_inv_as_quotient (y : ℝ) (hy : 0 < y) :
    (y * cosh y - sinh y) / (y * sinh y) = 1 / tanh y - 1 / y := by
  rw [Real.tanh_eq_sinh_div_cosh]
  field_simp

/-- For y > 0, dividing (1 + y²/3)·sinh y − y·cosh y by y·sinh y gives 1/y + y/3 − coth y. -/
theorem inv_add_third_sub_coth_as_quotient (y : ℝ) (hy : 0 < y) :
    ((1 + y ^ 2 / 3) * sinh y - y * cosh y) / (y * sinh y) = 1 / y + y / 3 - 1 / tanh y := by
  rw [Real.tanh_eq_sinh_div_cosh]
  field_simp

/-- Replacing coth y by 1/y + y/3 in a mode's mean square amplitude gives the equipartition value kb·T/(M·w²) plus the frequency-independent term hb²/(12·M·kb·T). -/
theorem mode_amplitude_bound_eq_equipartition_add_correction (w hb kb M T : ℝ) (hw : 0 < w) (hhb : 0 < hb) (hkb : 0 < kb) (hM : 0 < M) (hT : 0 < T) :
    hb / (2 * M * w) * (1 / (hb * w / (2 * kb * T)) + hb * w / (2 * kb * T) / 3) = kb * T / (M * w ^ 2) + hb ^ 2 / (12 * M * kb * T) := by
  field_simp
  ring

/-- The term hb²/(4·M·kb·T), which is hb²/(12·M·kb·T) for each of three modes per atom, divided by the classical mean square displacement equals Th²/(36·T²). -/
theorem correction_term_div_classical_displacement (hb kb M T Th : ℝ) (hhb : 0 < hb) (hkb : 0 < kb) (hM : 0 < M) (hT : 0 < T) (hTh : 0 < Th) :
    hb ^ 2 / (4 * M * kb * T) / (9 * hb ^ 2 * T / (M * kb * Th ^ 2)) = Th ^ 2 / (36 * T ^ 2) := by
  field_simp
  ring

/-- At the Lindemann melting temperature Tₘ = L²·dn²·M·kb·Th²/(9·hb²), the classical mean square displacement equals L²·dn². -/
theorem classical_displacement_meets_criterion_at_lindemann_temperature (hb kb M Th L dn : ℝ) (hhb : 0 < hb) (hkb : 0 < kb) (hM : 0 < M) (hTh : 0 < Th)
    (hL : 0 < L) (hdn : 0 < dn) :
    9 * hb ^ 2 * (L ^ 2 * dn ^ 2 * M * kb * Th ^ 2 / (9 * hb ^ 2)) / (M * kb * Th ^ 2) = L ^ 2 * dn ^ 2 := by
  field_simp

/-- The ratio of the Lindemann melting temperature to the Debye temperature is L²·dn²/(4·u₀²), where u₀² is the zero-point mean square displacement. -/
theorem lindemann_temperature_div_debye_temperature (hb kb M Th L dn : ℝ) (hhb : 0 < hb) (hkb : 0 < kb) (hM : 0 < M) (hTh : 0 < Th)
    (hL : 0 < L) (hdn : 0 < dn) :
    L ^ 2 * dn ^ 2 * M * kb * Th ^ 2 / (9 * hb ^ 2) / Th = L ^ 2 * dn ^ 2 / (4 * (9 * hb ^ 2 / (4 * M * kb * Th))) := by
  field_simp

/-- With Th = hb·cs·q/kb, the Lindemann melting temperature Tₘ satisfies kb·Tₘ = (q·dn)²·L²·M·cs²/9, an expression in which hb does not appear. -/
theorem lindemann_temperature_in_terms_of_sound_speed (hb kb M L dn cs q : ℝ) (hhb : 0 < hb) (hkb : 0 < kb) (hM : 0 < M) (hL : 0 < L)
    (hdn : 0 < dn) (hcs : 0 < cs) (hq : 0 < q) :
    kb * L ^ 2 * dn ^ 2 * M * kb * (hb * cs * q / kb) ^ 2 / (9 * hb ^ 2) = (q * dn) ^ 2 * L ^ 2 * M * cs ^ 2 / 9 := by
  field_simp

/-- In two dimensions, the number of modes below frequency w, 2·Nn·(w/wD)², has the derivative 4·Nn·w/wD² with respect to w. This is the density of modes of the plane lattice. -/
theorem debye_mode_density_2d (w wD Nn : ℝ) (hw : 0 < w) (hwD : 0 < wD) (hNn : 0 < Nn) :
    deriv (fun w ↦ 2 * Nn * (w / wD) ^ 2) w = 4 * Nn * w / wD ^ 2 := by
  have hder : HasDerivAt (fun w ↦ 2 * Nn * (w / wD) ^ 2) _ w :=
    (((hasDerivAt_id' _).div_const wD).fun_pow 2).const_mul (2 * Nn)
  rw [hder.deriv]
  ring

/-- For the plane lattice in a periodic square of side ell, the squared ratio of the Debye frequency cs·√(4π·Nn)/ell to the lowest frequency 2π·cs/ell equals Nn/π. -/
theorem debye_to_lowest_frequency_ratio_sq_2d (Nn cs ell : ℝ) (hNn : 0 < Nn) (hcs : 0 < cs) (hell : 0 < ell) :
    (cs * √(4 * π * Nn) / ell / (2 * π * cs / ell)) ^ 2 = Nn / π := by
  field_simp
  rw [Real.sq_sqrt (by positivity)]
  ring

end LindemannMeltingTemperatureInTheDebye
